import Mathlib

/-!
# Ideality factor of recombination at the p-side edge of an n⁺p junction

In a forward-biased n⁺p junction, electrons (density n) and holes (density p) recombine through one trap level at the p-side depletion edge. Quasi-Fermi levels are flat across the depletion region, carriers obey Boltzmann statistics, and trap emission and trap charge are neglected. The voltage V is much larger than the thermal voltage V_T, and the base has uniform acceptor density N_A. The local ideality factor m of the recombination rate U is defined by 1/m = V_T · d ln U/dV.

The symbol r is the electron capture lifetime divided by the hole capture lifetime. At the edge, y = np/N_A², which is proportional to exp(V/V_T), and s = n/p. Low injection sets p = N_A, which makes U proportional to y/(y + r). Neutrality instead sets p = N_A + n, which gives 1/m = (r + s²)/((1 + s)(r + s)).
-/

open Real

namespace IdealityFactorOfRecombinationAtThe

/-- In low injection, the derivative of ln(y/(y + r)) with respect to ln y, which is 1/m, equals r/(r + y). -/
theorem low_injection_inverse_ideality_factor (y r : ℝ) (hy : 0 < y) (hr : 0 < r) :
    y * deriv (fun y ↦ log (y / (y + r))) y = r / (r + y) := by
  have hder : HasDerivAt (fun y ↦ log (y / (y + r))) _ y :=
    ((hasDerivAt_id' _).fun_div ((hasDerivAt_id' _).add_const r) (by positivity)).log (by positivity)
  rw [hder.deriv]
  field_simp
  ring

/-- With neutrality at the edge, the derivative of 1/m with respect to the density ratio s is zero at s = √r. -/
theorem inverse_ideality_factor_stationary_at_sqrt_lifetime_ratio (r : ℝ) (hr : 0 < r) :
    deriv (fun s ↦ (r + s ^ 2) / ((1 + s) * (r + s))) (√r) = 0 := by
  have hder : HasDerivAt (fun s ↦ (r + s ^ 2) / ((1 + s) * (r + s))) _ (√r) :=
    (((hasDerivAt_id' _).fun_pow 2).const_add r).fun_div (((hasDerivAt_id' _).const_add 1).fun_mul ((hasDerivAt_id' _).const_add r)) (by positivity)
  rw [hder.deriv]
  grind

/-- With neutrality at the edge, 1/m at s = √r equals 2√r/(1 + √r)². -/
theorem inverse_ideality_factor_at_sqrt_lifetime_ratio (r : ℝ) (hr : 0 < r) :
    (r + (√r) ^ 2) / ((1 + √r) * (r + √r)) = 2 * √r / (1 + √r) ^ 2 := by
  grind

/-- With neutrality at the edge, the difference 1/2 − 1/m equals (s − r)(1 − s)/(2(1 + s)(r + s)). -/
theorem half_sub_inverse_ideality_factor_factored (r s : ℝ) (hr : 0 < r) (hs : 0 < s) :
    1 / 2 - (r + s ^ 2) / ((1 + s) * (r + s)) = (s - r) * (1 - s) / (2 * (1 + s) * (r + s)) := by
  field_simp
  ring

/-- The ideality factor at s = √r, m = (1 + √r)²/(2√r), is related to the capture lifetime ratio r by √r + 1/√r = 2(m − 1). -/
theorem lifetime_ratio_relation_to_stationary_ideality_factor (r : ℝ) (hr : 0 < r) :
    √r + 1 / √r = 2 * ((1 + √r) ^ 2 / (2 * √r) - 1) := by
  field_simp
  ring

end IdealityFactorOfRecombinationAtThe
